import Mathlib

/-!
# Recovery of the Cu²⁺ concentration at the floor of a via after the current is switched off

Copper is deposited uniformly on the sidewall of a cylindrical via of depth Ls, consuming Cu²⁺ at the rate ss per unit volume. Ions move only by diffusion, with constant coefficient Ds. The coordinate x runs from the mouth (x = 0), held at the bath concentration, to the floor (x = Ls), which carries no current. The deficit is the bath concentration minus the cross-sectionally averaged concentration; its steady profile is U(x) = ss·(Ls·x − x²/2)/Ds, with floor value u₀.

The current is then switched off, and t is the time since switch-off. The deficit is expanded in modes sin(k·x), with k = (2·nn + 1)π/(2·Ls) and mode index nn = 0, 1, 2, … (a real number in the theorems). Each mode has amplitude 2·ss/(Ls·Ds·k³), decays as exp(−(2·nn + 1)²·t/τ) with τ = 4·Ls²/(π²·Ds), and enters the floor deficit with sign (−1)^nn.
-/

open Real

namespace RecoveryOfTheCuConcentrationAt

/-- The steady deficit profile U(x) has zero derivative with respect to x at the floor, x = Ls. -/
theorem steady_deficit_slope_zero_at_floor (Ls Ds ss : ℝ) (hLs : 0 < Ls) (hDs : 0 < Ds) (hss : 0 < ss) :
    deriv (fun x ↦ ss * (Ls * x - x ^ 2 / 2) / Ds) Ls = 0 := by
  have hder : HasDerivAt (fun x ↦ ss * (Ls * x - x ^ 2 / 2) / Ds) _ Ls :=
    ((((hasDerivAt_id' _).const_mul Ls).fun_sub (((hasDerivAt_id' _).fun_pow 2).div_const 2)).const_mul ss).div_const Ds
  rw [hder.deriv]
  ring

/-- At the floor, the steady deficit profile takes the value u₀ = ss·Ls²/(2·Ds). -/
theorem steady_deficit_value_at_floor (Ls Ds ss : ℝ) (hLs : 0 < Ls) (hDs : 0 < Ds) (hss : 0 < ss) :
    ss * (Ls * Ls - Ls ^ 2 / 2) / Ds = ss * Ls ^ 2 / (2 * Ds) := by
  ring

/-- With k = (2·nn + 1)π/(2·Ls) and u₀ = ss·Ls²/(2·Ds), the mode amplitude 2·ss/(Ls·Ds·k³) equals 32·u₀/(π³·(2·nn + 1)³). -/
theorem mode_amplitude_in_terms_of_floor_deficit (Ls Ds ss nn : ℝ) (hLs : 0 < Ls) (hDs : 0 < Ds) (hss : 0 < ss)
    (hne : Ls * Ds * ((2 * nn + 1) * π / (2 * Ls)) ^ 3 ≠ 0)
    (hne1 : π ^ 3 * (2 * nn + 1) ^ 3 ≠ 0) :
    2 * ss / (Ls * Ds * ((2 * nn + 1) * π / (2 * Ls)) ^ 3) = 32 * (ss * Ls ^ 2 / (2 * Ds)) / (π ^ 3 * (2 * nn + 1) ^ 3) := by
  field_simp
  ring

/-- For t > 0, the term (32/π³)·u₀·exp(−(2·nn + 1)²·t/τ)/(2·nn + 1)³ of the floor deficit, taken without its sign (−1)^nn, decreases in time at the rate (4·ss/π)·exp(−(2·nn + 1)²·t/τ)/(2·nn + 1). -/
theorem rate_of_decrease_of_mode_term_at_floor (t Ls Ds ss nn : ℝ) (ht : 0 < t) (hLs : 0 < Ls) (hDs : 0 < Ds) (hss : 0 < ss)
    (hne : (2 * nn + 1) ^ 3 ≠ 0) (hne1 : 2 * nn + 1 ≠ 0) :
    -deriv (fun t ↦ 32 / π ^ 3 * (ss * Ls ^ 2 / (2 * Ds)) * exp ((-(2 * nn + 1) ^ 2) * t * π ^ 2 * Ds / (4 * Ls ^ 2)) / (2 * nn + 1) ^ 3) t = 4 * ss / π * exp ((-(2 * nn + 1) ^ 2) * t * π ^ 2 * Ds / (4 * Ls ^ 2)) / (2 * nn + 1) := by
  have hder : HasDerivAt (fun t ↦ 32 / π ^ 3 * (ss * Ls ^ 2 / (2 * Ds)) * exp ((-(2 * nn + 1) ^ 2) * t * π ^ 2 * Ds / (4 * Ls ^ 2)) / (2 * nn + 1) ^ 3) _ t :=
    ((((((hasDerivAt_id' _).const_mul (-(2 * nn + 1) ^ 2)).mul_const (π ^ 2)).mul_const Ds).div_const (4 * Ls ^ 2)).exp.const_mul (32 / π ^ 3 * (ss * Ls ^ 2 / (2 * Ds)))).div_const ((2 * nn + 1) ^ 3)
  rw [hder.deriv]
  field_simp
  ring

end RecoveryOfTheCuConcentrationAt
